import Mathlib

/-!
# Injection locking of a laser: gain equation, beat frequency and Hurwitz determinant

A noiseless single-mode laser above threshold receives monochromatic light. Its N carriers (lifetime tn, threshold number Nt) are pumped at rate Nt/tn+gt·n0s, where gt is the cavity energy decay rate and n0s the free-running photon number. The net gain is gg = Gn·(N−Nt), with constant Gn; fg is dgg/dt, rr the field amplitude relative to free running, wr the relaxation-oscillation frequency. Frequencies are angular.

For weak injection, Ks is the locking half-width and Dr the injected minus free-running frequency. For Dr > Ks, Omr is the beat frequency and rho² the energy fraction at the injected frequency.

Linearising amplitude, phase and gain about a locked state gives the characteristic polynomial σ³+b2s·σ²+b1s·σ+b0s. Here aa is the linewidth enhancement factor, Gm = 1/tn+wr²·rr²/gt, Ww = wr²−gg/tn, and X+iY = ωL·exp(iφ)/rr, with injection rate ωL and field phase φ relative to the injected wave.
-/

open Real

namespace InjectionLockingOfALaserGain

/-- With n0s = wr²/(Gn·gt), Gn times the carrier rate (pumping minus carrier decay minus stimulated emission into n0s·rr² photons) equals the net-gain rate fg = −(1/tn + wr²·rr²/gt)·gg − wr²·(rr² − 1). -/
theorem net_gain_rate_from_carrier_rate (rr gt tn wr Gn Nt gg fg n0s : ℝ) (hrr : 0 < rr) (hgt : 0 < gt) (htn : 0 < tn)
    (hwr : 0 < wr) (hGn : 0 < Gn) (hNt : 0 < Nt)
    (efg : fg = (-(1 / tn + wr ^ 2 * rr ^ 2 / gt)) * gg - wr ^ 2 * (rr ^ 2 - 1))
    (en0s : n0s = wr ^ 2 / (Gn * gt)) :
    Gn * (Nt / tn + gt * n0s - (Nt + gg / Gn) / tn - (gt + gg) * n0s * rr ^ 2) = fg := by
  subst en0s efg
  field_simp
  ring

/-- If the detuning is Dr = Ks·(1 + rho²)/(2·rho) and the beat frequency is Omr = Dr − Ks·rho, with Ks and rho positive, then Omr² = Dr² − Ks². -/
theorem beat_frequency_sq_eq_detuning_sq_sub_half_width_sq (Ks rho Dr Omr : ℝ) (hKs : 0 < Ks) (hrho : 0 < rho)
    (eDr : Dr = Ks * (1 + rho ^ 2) / (2 * rho)) (eOmr : Omr = Dr - Ks * rho) :
    Omr ^ 2 = Dr ^ 2 - Ks ^ 2 := by
  subst eOmr eDr
  field_simp
  ring

/-- For the given coefficients of the characteristic cubic of a locked state, the Hurwitz determinant b2s·b1s − b0s equals Ww·(Gm + X − aa·Y) + 2X·(Gm² + 2X·Gm + X² + Y²). -/
theorem hurwitz_determinant_of_locked_state (aa Gm Ww X Y b0s b1s b2s : ℝ) (haa : 0 < aa) (hGm : 0 < Gm) (hWw : 0 < Ww)
    (eb0s : b0s = Gm * (X ^ 2 + Y ^ 2) + Ww * (X + aa * Y))
    (eb1s : b1s = Ww + X ^ 2 + Y ^ 2 + 2 * X * Gm) (eb2s : b2s = Gm + 2 * X) :
    b2s * b1s - b0s = Ww * (Gm + X - aa * Y) + 2 * X * (Gm ^ 2 + 2 * X * Gm + X ^ 2 + Y ^ 2) := by
  subst eb2s eb1s eb0s
  ring

end InjectionLockingOfALaserGain
